import Mathlib

/-!
# Surface stress of a film with a periodic array of misfit dislocations

A film-substrate interface at depth hs holds parallel edge dislocations with spacing ps and in-plane Burgers vector bs. Both solids are linear and isotropic, with shear modulus Gs and Poisson ratio nus. The array produces plane strain, the surface z=0 is traction-free, and tension is positive. The coordinate x runs along the interface across the lines, and z points downward. The stress scale is Sx=4·Gs·bs/((1−nus)·ps).

A harmonic of wavenumber k has Airy function φ(z)·cos(kx). In the film, φ is the infinite-solid part φ∞=Ax·(z−hs)·exp(k(z−hs)), with Ax=Sx/(4k), plus the surface correction φs=(C+Dz)·exp(−kz), with C=Ax·hs·exp(−k·hs) and D=Ax·(2k·hs−1)·exp(−k·hs). With reduced thickness q=2π·hs/ps, the first cosine coefficient of the surface stress σxx is Sx·(1−q)·exp(−q).

The misfit fs is the fraction by which the unstrained film is larger in-plane than the substrate, and sCoh is the coherent film's uniform biaxial stress.
-/

open Real

namespace SurfaceStressOfAFilmWith

/-- The film displacement u_x = bs·x/ps of the mean slip satisfies 2·Gs·∂u_x/∂x = (1−nus)·Sx/2. This is the xx component of plane-strain Hooke's law with σxx = Sx/2 and σzz = 0. -/
theorem mean_slip_satisfies_hooke_xx (x Gs bs ps nus Sx : ℝ) (hx : 0 < x) (hGs : 0 < Gs) (hbs : 0 < bs) (hps : 0 < ps)
    (hnus : 0 < nus) (hne : (1 - nus) * ps ≠ 0) (eSx : Sx = 4 * Gs * bs / ((1 - nus) * ps)) :
    2 * Gs * deriv (fun x ↦ bs * x / ps) x = (1 - nus) * Sx / 2 := by
  subst eSx
  have hder : HasDerivAt (fun x ↦ bs * x / ps) _ x :=
    ((hasDerivAt_id' _).const_mul bs).div_const ps
  rw [hder.deriv]
  grind

/-- The film displacement u_z = −(nus/(1−nus))·(bs/ps)·(z−hs) of the mean slip satisfies 2·Gs·∂u_z/∂z = −nus·Sx/2. This is the zz component of plane-strain Hooke's law with σxx = Sx/2 and σzz = 0. -/
theorem mean_slip_satisfies_hooke_zz (z hs Gs bs ps nus Sx : ℝ) (hz : 0 < z) (hhs : 0 < hs) (hGs : 0 < Gs) (hbs : 0 < bs)
    (hps : 0 < ps) (hnus : 0 < nus) (hne : (1 - nus) * ps ≠ 0) (hne1 : 1 - nus ≠ 0)
    (eSx : Sx = 4 * Gs * bs / ((1 - nus) * ps)) :
    2 * Gs * deriv (fun z ↦ (-nus) / (1 - nus) * bs / ps * (z - hs)) z = (-nus) * Sx / 2 := by
  subst eSx
  have hder : HasDerivAt (fun z ↦ (-nus) / (1 - nus) * bs / ps * (z - hs)) _ z :=
    ((hasDerivAt_id' _).sub_const hs).const_mul ((-nus) / (1 - nus) * bs / ps)
  rw [hder.deriv]
  field_simp
  ring

/-- At z = 0, the z-derivative of the infinite-solid part φ∞ equals Ax·(1−k·hs)·exp(−k·hs). -/
theorem infinite_solid_airy_slope_at_surface (k hs Gs bs ps nus Sx Ax : ℝ) (hk : 0 < k) (hhs : 0 < hs) (hGs : 0 < Gs) (hbs : 0 < bs)
    (hps : 0 < ps) (hnus : 0 < nus) (hne : (1 - nus) * ps ≠ 0)
    (eSx : Sx = 4 * Gs * bs / ((1 - nus) * ps)) (eAx : Ax = Sx / (4 * k)) :
    deriv (fun z ↦ 4 * Gs * bs / ((1 - nus) * ps) / (4 * k) * (z - hs) * exp (k * (z - hs))) 0 = Ax * (1 - k * hs) * exp ((-k) * hs) := by
  subst eAx eSx
  have hder : HasDerivAt (fun z ↦ 4 * Gs * bs / ((1 - nus) * ps) / (4 * k) * (z - hs) * exp (k * (z - hs))) _ 0 :=
    (((hasDerivAt_id' _).sub_const hs).const_mul (4 * Gs * bs / ((1 - nus) * ps) / (4 * k))).fun_mul (((hasDerivAt_id' _).sub_const hs).const_mul k).exp
  rw [hder.deriv]
  ring

/-- At z = 0, the surface correction φs equals −φ∞. This is the condition of zero normal traction for the harmonic. -/
theorem surface_correction_cancels_airy_value (k hs Gs bs ps nus : ℝ) (hk : 0 < k) (hhs : 0 < hs) (hGs : 0 < Gs) (hbs : 0 < bs)
    (hps : 0 < ps) (hnus : 0 < nus) (hne : (1 - nus) * ps ≠ 0) :
    (4 * Gs * bs / ((1 - nus) * ps) / (4 * k) * hs * exp ((-k) * hs) + 4 * Gs * bs / ((1 - nus) * ps) / (4 * k) * (2 * k * hs - 1) * exp ((-k) * hs) * 0) * exp ((-k) * 0) = -(4 * Gs * bs / ((1 - nus) * ps) / (4 * k) * (0 - hs) * exp (k * (0 - hs))) := by
  norm_num

/-- At z = 0, the z-derivative of the surface correction φs is the negative of that of φ∞. This is the condition of zero shear traction for the harmonic. -/
theorem surface_correction_cancels_airy_slope (k hs Gs bs ps nus : ℝ) (hk : 0 < k) (hhs : 0 < hs) (hGs : 0 < Gs) (hbs : 0 < bs)
    (hps : 0 < ps) (hnus : 0 < nus) (hne : (1 - nus) * ps ≠ 0) :
    deriv (fun z ↦ (4 * Gs * bs / ((1 - nus) * ps) / (4 * k) * hs * exp ((-k) * hs) + 4 * Gs * bs / ((1 - nus) * ps) / (4 * k) * (2 * k * hs - 1) * exp ((-k) * hs) * z) * exp ((-k) * z)) 0 = -deriv (fun z ↦ 4 * Gs * bs / ((1 - nus) * ps) / (4 * k) * (z - hs) * exp (k * (z - hs))) 0 := by
  have hder1 : HasDerivAt (fun z ↦ (4 * Gs * bs / ((1 - nus) * ps) / (4 * k) * hs * exp ((-k) * hs) + 4 * Gs * bs / ((1 - nus) * ps) / (4 * k) * (2 * k * hs - 1) * exp ((-k) * hs) * z) * exp ((-k) * z)) _ 0 :=
    (((hasDerivAt_id' _).const_mul (4 * Gs * bs / ((1 - nus) * ps) / (4 * k) * (2 * k * hs - 1) * exp ((-k) * hs))).const_add (4 * Gs * bs / ((1 - nus) * ps) / (4 * k) * hs * exp ((-k) * hs))).fun_mul ((hasDerivAt_id' _).const_mul (-k)).exp
  have hder2 : HasDerivAt (fun z ↦ 4 * Gs * bs / ((1 - nus) * ps) / (4 * k) * (z - hs) * exp (k * (z - hs))) _ 0 :=
    (((hasDerivAt_id' _).sub_const hs).const_mul (4 * Gs * bs / ((1 - nus) * ps) / (4 * k))).fun_mul (((hasDerivAt_id' _).sub_const hs).const_mul k).exp
  rw [hder1.deriv, hder2.deriv]
  simp
  ring

/-- The first cosine coefficient of the surface stress in units of Sx, (1−q)·exp(−q), has the derivative (q−2)·exp(−q) with respect to the reduced thickness q. -/
theorem first_harmonic_derivative_in_reduced_thickness (q : ℝ) (hq : 0 < q) :
    deriv (fun q ↦ (1 - q) * exp (-q)) q = (q - 2) * exp (-q) := by
  have hder : HasDerivAt (fun q ↦ (1 - q) * exp (-q)) _ q :=
    ((hasDerivAt_id' _).const_sub 1).fun_mul (hasDerivAt_id' _).fun_neg.exp
  rw [hder.deriv]
  ring

/-- The surface stress profile of a single dislocation, (4·Gs·bs/(π·(1−nus)))·hs·x²/(x²+hs²)², takes the value Gs·bs/(π·(1−nus)·hs) at x = hs. -/
theorem single_line_surface_stress_at_offset_equal_to_depth (hs Gs bs nus : ℝ) (hhs : 0 < hs) (hGs : 0 < Gs) (hbs : 0 < bs) (hnus : 0 < nus)
    (hne : π * (1 - nus) ≠ 0) (hne1 : π * (1 - nus) * hs ≠ 0) :
    4 * Gs * bs / (π * (1 - nus)) * hs * hs ^ 2 / (hs ^ 2 + hs ^ 2) ^ 2 = Gs * bs / (π * (1 - nus) * hs) := by
  field_simp
  ring

/-- By Hooke's law with Young's modulus 2·Gs·(1+nus) and σzz = 0, the biaxial stress sCoh = −2·Gs·(1+nus)·fs/(1−nus) gives the in-plane strain −fs. -/
theorem coherent_stress_gives_strain_minus_misfit (Gs fs nus sCoh : ℝ) (hGs : 0 < Gs) (hfs : 0 < fs) (hnus : 0 < nus) (hne : 1 - nus ≠ 0)
    (esCoh : sCoh = (-2) * Gs * (1 + nus) * fs / (1 - nus)) :
    (sCoh - nus * sCoh) / (2 * Gs * (1 + nus)) = -fs := by
  subst esCoh
  field_simp
  ring

/-- The coherent stress sCoh plus the mean stress (1+nus)·Sx/2 of two identical perpendicular arrays equals (2·Gs·(1+nus)/(1−nus))·(bs/ps − fs). -/
theorem mean_stress_of_misfit_and_crossed_arrays (Gs bs ps fs nus Sx sCoh : ℝ) (hGs : 0 < Gs) (hbs : 0 < bs) (hps : 0 < ps) (hfs : 0 < fs)
    (hnus : 0 < nus) (hne : (1 - nus) * ps ≠ 0) (hne1 : 1 - nus ≠ 0)
    (eSx : Sx = 4 * Gs * bs / ((1 - nus) * ps))
    (esCoh : sCoh = (-2) * Gs * (1 + nus) * fs / (1 - nus)) :
    sCoh + (1 + nus) * Sx / 2 = 2 * Gs * (1 + nus) / (1 - nus) * (bs / ps - fs) := by
  subst esCoh eSx
  field_simp
  ring

end SurfaceStressOfAFilmWith
